import Mathlib

/-!
# Biot limit for surface wrinkling of a compressed soft solid: two algebraic steps

A neo-Hookean solid fills the half-space y < 0, with uniform stretches λx along its traction-free surface and λy normal to it; r = λx/λy. Surface energy and gravity are neglected. A small, volume-preserving wave that decays with depth has normal displacement v(s) cos kx, where k > 0 and s = ky. With primes denoting d/ds, a = v(0) and b = v′(0). To second order, the wave's energy per surface area is a positive multiple of the depth integral ∫[v″ − (1+r)v′ + rv]² ds plus the surface term (1+r)b² + 2(1−r)ab + r(1+r)a².

Dr stands for the cubic D(r) = r³ + r² + 3r − 1, whose sign decides the linear stability of the flat surface. In plane strain of an incompressible solid, l is the lateral stretch λx, so λy = 1/l and r = l².
-/

open Real

namespace BiotLimitForSurfaceWrinklingOf

/-- For a stretch ratio r > 0, the surface term in the wave's elastic energy equals (1+r) times the square of b + (1−r)a/(1+r), plus D(r)a²/(1+r). -/
theorem surface_energy_term_completed_square (a b r Dr : ℝ) (hr : 0 < r) (eDr : Dr = r ^ 3 + r ^ 2 + 3 * r - 1) :
    (1 + r) * b ^ 2 + 2 * (1 - r) * a * b + r * (1 + r) * a ^ 2 = (1 + r) * (b + (1 - r) / (1 + r) * a) ^ 2 + Dr / (1 + r) * a ^ 2 := by
  subst eDr
  field_simp
  ring

/-- In plane strain with lateral stretch l > 0, where r = l², the cubic D(r) factors as (l³ + l² + l − 1)(l³ − l² + l + 1). -/
theorem stability_cubic_factors_in_plane_strain (l : ℝ) (hl : 0 < l) :
    (l ^ 2) ^ 3 + (l ^ 2) ^ 2 + 3 * l ^ 2 - 1 = (l ^ 3 + l ^ 2 + l - 1) * (l ^ 3 - l ^ 2 + l + 1) := by
  ring

end BiotLimitForSurfaceWrinklingOf
